import Mathlib

/-!
# Mean lifetime of a bond under randomly switching stress

A Si–H bond in a model transistor is under a stress that switches at random between two states. The bond breaks at rate ka in the first state and kb in the second, and the stress leaves either state for the other at rate w. All events are memoryless, breaking is permanent, and the bond starts in either state with probability 1/2. Its mean lifetime Tm is taken as (ka + kb + 4w)/(2(ka·kb + w(ka + kb))).

In dimensionless form, sg is w divided by the mean breaking rate (ka + kb)/2, and ep is 4·ka·kb/(ka + kb)², which is 1 for equal breaking rates. The mean lifetime times the mean breaking rate is then (1 + 2sg)/(ep + 2sg).
-/

open Real

namespace MeanLifetimeOfABondUnder

/-- Twice the switching rate times the mean lifetime equals (1 + w/s₂)/(1 + s₁/w). The two crossover rates are s₁ = ka·kb/(ka + kb) and s₂ = (ka + kb)/4. -/
theorem lifetime_in_terms_of_switching_crossovers (ka kb w Tm : ℝ) (hka : 0 < ka) (hkb : 0 < kb) (hw : 0 < w)
    (eTm : Tm = (ka + kb + 4 * w) / (2 * (ka * kb + w * (ka + kb)))) :
    2 * w * Tm = (1 + 4 * w / (ka + kb)) / (1 + ka * kb / ((ka + kb) * w)) := by
  subst eTm
  field_simp
  ring

/-- At fixed sg, the derivative of the dimensionless lifetime (1 + 2sg)/(ep + 2sg) with respect to ep, taken at ep = 0, is −(1 + 2sg)/(4sg²). -/
theorem deriv_scaled_lifetime_at_ep_zero (sg : ℝ) (hsg : 0 < sg) (hne : 0 + 2 * sg ≠ 0) :
    deriv (fun ep ↦ (1 + 2 * sg) / (ep + 2 * sg)) 0 = (-(1 + 2 * sg)) / (4 * sg ^ 2) := by
  have hder : HasDerivAt (fun ep ↦ (1 + 2 * sg) / (ep + 2 * sg)) _ 0 :=
    (hasDerivAt_const _ (1 + 2 * sg)).fun_div ((hasDerivAt_id' _).add_const (2 * sg)) (by positivity)
  rw [hder.deriv]
  ring

/-- The mean lifetime is the sum of a part independent of ka, 1/(2(kb + w)), and a part inversely proportional to ka + w·kb/(w + kb). -/
theorem lifetime_as_constant_plus_hyperbola_in_ka (ka kb w Tm : ℝ) (hka : 0 < ka) (hkb : 0 < kb) (hw : 0 < w)
    (eTm : Tm = (ka + kb + 4 * w) / (2 * (ka * kb + w * (ka + kb)))) :
    Tm = 1 / (2 * (kb + w)) + (kb + 2 * w) ^ 2 / (2 * (kb + w) ^ 2) / (ka + w * kb / (w + kb)) := by
  subst eTm
  field_simp
  ring

/-- When the breaking rate ka in the first state is zero, the formula for the mean lifetime gives 1/(2w) + 2/kb. -/
theorem lifetime_at_ka_zero (kb w : ℝ) (hkb : 0 < kb) (hw : 0 < w) (hne : 2 * (0 * kb + w * (0 + kb)) ≠ 0) :
    (0 + kb + 4 * w) / (2 * (0 * kb + w * (0 + kb))) = 1 / (2 * w) + 2 / kb := by
  field_simp
  ring

/-- At fixed kb and w, the derivative of the mean lifetime with respect to ka, taken at ka = 0, is −(kb + 2w)²/(2w²kb²). -/
theorem deriv_lifetime_at_ka_zero (kb w : ℝ) (hkb : 0 < kb) (hw : 0 < w) (hne : 2 * (0 * kb + w * (0 + kb)) ≠ 0) :
    deriv (fun ka ↦ (ka + kb + 4 * w) / (2 * (ka * kb + w * (ka + kb)))) 0 = (-(kb + 2 * w) ^ 2) / (2 * w ^ 2 * kb ^ 2) := by
  have hder : HasDerivAt (fun ka ↦ (ka + kb + 4 * w) / (2 * (ka * kb + w * (ka + kb)))) _ 0 :=
    (((hasDerivAt_id' _).add_const kb).add_const (4 * w)).fun_div ((((hasDerivAt_id' _).mul_const kb).fun_add (((hasDerivAt_id' _).add_const kb).const_mul w)).const_mul 2) (by positivity)
  rw [hder.deriv]
  ring

end MeanLifetimeOfABondUnder
